import Mathlib

/-!
# Energy release rate of an interface crack in an elastic bilayer

Two bonded, linearly elastic layers in plane strain have free strains along the crack direction that differ by e. A long interface crack with traction-free faces releases the energy G = e²/(2S) per unit of new crack area. Here S = 1/C₁ + 1/C₂ + d²/(D₁ + D₂), with the stretching stiffnesses Cᵢ, the bending stiffnesses Dᵢ and the distance d between the layer midplanes.

Y2 is the plane-strain modulus E/(1 − ν²) of layer 2 and t2 its thickness. Sg is the plane-strain modulus of layer 1 divided by that of layer 2, and eta is the thickness of layer 1 divided by that of layer 2. ratio is G divided by its value for a thick layer 2, ½C₁e². f is G divided by ½·Y2·t2·e² when the two plane-strain moduli are equal.
-/

open Real

namespace EnergyReleaseRateOfAnInterface

/-- The relative energy release rate 1/(C₁S), written with the moduli and thicknesses of both layers, equals 1/[1 + Sg·eta + 3·Sg·eta·(1 + eta)²/(1 + Sg·eta³)]. -/
theorem relative_release_rate_from_modulus_and_thickness_ratios (Y2 t2 eta Sg ratio : ℝ) (hY2 : 0 < Y2) (ht2 : 0 < t2) (heta : 0 < eta) (hSg : 0 < Sg)
    (eratio : ratio = 1 / (1 + Sg * eta + 3 * Sg * eta * (1 + eta) ^ 2 / (1 + Sg * eta ^ 3))) :
    1 / (Sg * Y2 * (eta * t2) * (1 / (Sg * Y2 * (eta * t2)) + 1 / (Y2 * t2) + ((eta * t2 + t2) / 2) ^ 2 / (Sg * Y2 * (eta * t2) ^ 3 / 12 + Y2 * t2 ^ 3 / 12))) = ratio := by
  subst eratio
  field_simp
  ring

/-- For equal plane-strain moduli, eta times the relative energy release rate equals eta·(1 − eta + eta²)/(1 + eta)³. -/
theorem scaled_release_rate_for_equal_moduli (eta f : ℝ) (heta : 0 < eta) (ef : f = eta * (1 - eta + eta ^ 2) / (1 + eta) ^ 3) :
    eta * (1 / (1 + 1 * eta + 3 * 1 * eta * (1 + eta) ^ 2 / (1 + 1 * eta ^ 3))) = f := by
  subst ef
  field_simp
  ring

end EnergyReleaseRateOfAnInterface
